import Mathlib

/-!
# Channel charge of a fin transistor and its division between source and drain

An n-channel fin transistor is in strong inversion along its whole channel, of length L. The current is pure drift with constant mobility. Gate and substrate couple to the channel as parallel plates, the gate with capacitance c_g per length. The channel charge per length is −c_g·u, and u takes the values a at the source end and b at the drain end, both positive. Channel charge at distance x from the source is assigned to the drain with weight x/L and to the source with weight 1 − x/L.

The mean of u over the channel length is fav. The charges assigned to drain and source are −c_g·L·gD and −c_g·L·gS. The partial derivatives of fav with respect to a and b are fa and fb.
-/

open Real

namespace ChannelChargeOfAFinTransistor

/-- The expressions for the drain share gD and the source share gS of the channel charge add up to the expression for the mean fav. -/
theorem drain_share_add_source_share_eq_mean (a b fav gD gS : ℝ) (ha : 0 < a) (hb : 0 < b)
    (efav : fav = 2 * (a ^ 2 + a * b + b ^ 2) / (3 * (a + b)))
    (egD : gD = 2 * (2 * a ^ 3 + 4 * a ^ 2 * b + 6 * a * b ^ 2 + 3 * b ^ 3) / (15 * (a + b) ^ 2))
    (egS : gS = 2 * (2 * b ^ 3 + 4 * b ^ 2 * a + 6 * b * a ^ 2 + 3 * a ^ 3) / (15 * (a + b) ^ 2)) :
    gD + gS = fav := by
  subst egS egD efav
  field_simp
  ring

/-- The derivative of the expression for the mean of u with respect to the drain-end value b, at fixed source-end value a, is fb = 2b(b + 2a)/(3(a + b)²). -/
theorem deriv_mean_wrt_drain_end_value (a b fb : ℝ) (ha : 0 < a) (hb : 0 < b)
    (efb : fb = 2 * b * (b + 2 * a) / (3 * (a + b) ^ 2)) :
    deriv (fun b ↦ 2 * (a ^ 2 + a * b + b ^ 2) / (3 * (a + b))) b = fb := by
  subst efb
  have hder : HasDerivAt (fun b ↦ 2 * (a ^ 2 + a * b + b ^ 2) / (3 * (a + b))) _ b :=
    (((((hasDerivAt_id' _).const_mul a).const_add (a ^ 2)).fun_add ((hasDerivAt_id' _).fun_pow 2)).const_mul 2).fun_div (((hasDerivAt_id' _).const_add a).const_mul 3) (by positivity)
  rw [hder.deriv]
  field_simp
  ring

/-- With the closed expressions for fa and fb, the difference 1 − fa − fb equals (a − b)²/(3(a + b)²). -/
theorem one_sub_partial_derivs_of_mean (a b fa fb : ℝ) (ha : 0 < a) (hb : 0 < b)
    (efa : fa = 2 * a * (a + 2 * b) / (3 * (a + b) ^ 2))
    (efb : fb = 2 * b * (b + 2 * a) / (3 * (a + b) ^ 2)) :
    1 - fa - fb = (a - b) ^ 2 / (3 * (a + b) ^ 2) := by
  subst efb efa
  field_simp
  ring

end ChannelChargeOfAFinTransistor
